import Mathlib

/-!
# Transmission and mismatch of a low-pass T-network

A lossless symmetric T-network has an inductor in each of its two series arms and a capacitor in the shunt arm. Inductance and capacitance do not depend on frequency, both ports have the same real reference impedance, and the time dependence is e^{+jωt}. S₂₁ and S₁₁ are the transmission and reflection coefficients.

In the first theorem, x is the normalized reactance of each series arm and b the normalized susceptance of the shunt arm, at the frequency considered. The real and imaginary parts of 1/S₂₁ are 1 − xb and x + b/2 − x²b/2, and S₁₁/S₂₁ = j(x − b/2 − x²b/2).

In the second, x is the series reactance at the centre frequency f₀, bm = 2x/(1 + x²) the shunt susceptance that gives a match there, and u = f/f₀. Pu and Qu are the real and imaginary parts of 1/S₂₁ at u, Wu = Pu² + Qu² is 1/|S₂₁|², and rr = x³/(1 + x²).
-/

open Real

namespace TransmissionAndMismatchOfALow

/-- For the low-pass T, 1/|S₂₁|² equals 1 + |S₁₁/S₂₁|², with both sides written in terms of the series reactance and the shunt susceptance. -/
theorem inverse_transmission_eq_one_add_reflection_ratio (x b : ℝ) (hx : 0 < x) (hb : 0 < b) :
    (1 - x * b) ^ 2 + (x + b / 2 - x ^ 2 * b / 2) ^ 2 = 1 + (x - b / 2 - x ^ 2 * b / 2) ^ 2 := by
  ring

/-- For a low-pass T matched at the centre frequency, 1/|S₂₁|² at the relative frequency u is 1 + rr²u²(1 − u²)². -/
theorem inverse_transmission_of_low_pass_matched_at_centre (x u bm Pu Qu Wu rr : ℝ) (hx : 0 < x) (hu : 0 < u) (ebm : bm = 2 * x / (1 + x ^ 2))
    (ePu : Pu = 1 - x * bm * u ^ 2) (eQu : Qu = (x + bm / 2) * u - x ^ 2 * bm / 2 * u ^ 3)
    (eWu : Wu = Pu ^ 2 + Qu ^ 2) (err : rr = x ^ 3 / (1 + x ^ 2)) :
    Wu = 1 + rr ^ 2 * u ^ 2 * (1 - u ^ 2) ^ 2 := by
  subst err eWu eQu ePu ebm
  field_simp
  ring

end TransmissionAndMismatchOfALow
